import Mathlib

/-!
# Angular momentum transfer in the 2s photoionisation of oxygen: observables, phases and weights

Dipole photoionisation O(2s²2p⁴ ³P) → O⁺(2s2p⁴ ⁴P) + e⁻ is modelled with unpolarised atoms, a spin-independent Hamiltonian and an outgoing p wave. The amplitudes D_L for total orbital momentum L are assumed to have equal moduli: D₂ = 1, D₁ = exp(i·p1), D₀ = exp(i·p0). Put b = (D₂−D₁)/2 and c = (D₀−D₂)/3.

With M the ion's orbital projection, the model values are bM for the electron asymmetry parameter β, aM for the alignment A = ⟨3M²−2⟩/2 (both for linear polarisation), and oM for the orientation B = ⟨M⟩ (circular polarisation, photon projection +1).

The angular momentum transfers j = 0, 1, 2 have weights w₀, w₁, w₂, with sum 1 and β = 2w₀ − w₁ + w₂/5. Without equal moduli, the ionised atoms can have a nonzero mean initial orbital projection ov. Δwⱼ is the true weight minus that inferred from β and B neglecting ov.
-/

open Real

namespace AngularMomentumTransferInTheS

/-- With |b|² = (1 − cos p1)/2 and |c|² = 2(1 − cos p0)/9, the expression 2(1 − |b|² − |c|²) for the asymmetry parameter equals bM = 5/9 + cos p1 + (4/9) cos p0. -/
theorem asymmetry_parameter_in_terms_of_phases (p0 p1 bM : ℝ) (ebM : bM = 5 / 9 + cos p1 + 4 * cos p0 / 9) :
    2 * (1 - (1 - cos p1) / 2 - 2 * (1 - cos p0) / 9) = bM := by
  subst ebM
  ring

/-- With |b|² = (1 − cos p1)/2 and |c|² = 2(1 − cos p0)/9, the expression |c|² − |b|² for the alignment equals aM = −5/18 + (1/2) cos p1 − (2/9) cos p0. -/
theorem alignment_in_terms_of_phases (p0 p1 aM : ℝ) (eaM : aM = (-5) / 18 + cos p1 / 2 - 2 * cos p0 / 9) :
    2 * (1 - cos p0) / 9 - (1 - cos p1) / 2 = aM := by
  subst eaM
  ring

/-- With |b|² = (1 − cos p1)/2, |c|² = 2(1 − cos p0)/9 and Re(bc*) = [cos p0 + cos p1 − cos(p1 − p0) − 1]/6, the expression |b|² + |c|² + (4/3) Re(bc*) for the orientation equals oM = 1/2 − (5/18) cos p1 − (2/9) cos(p1 − p0). -/
theorem orientation_in_terms_of_phases (p0 p1 oM : ℝ) (eoM : oM = 1 / 2 - 5 * cos p1 / 18 - 2 * cos (p1 - p0) / 9) :
    (1 - cos p1) / 2 + 2 * (1 - cos p0) / 9 + 4 / 3 * (cos p0 + cos p1 - cos (p1 - p0) - 1) / 6 = oM := by
  subst eoM
  ring

/-- The model values of the asymmetry parameter and the alignment give the cosine of the phase of D₁ relative to D₂: cos p1 = bM/2 + aM. -/
theorem cos_p1_from_asymmetry_and_alignment (p0 p1 aM bM : ℝ) (eaM : aM = (-5) / 18 + cos p1 / 2 - 2 * cos p0 / 9)
    (ebM : bM = 5 / 9 + cos p1 + 4 * cos p0 / 9) :
    bM / 2 + aM = cos p1 := by
  subst ebM eaM
  ring

/-- The model values of the asymmetry parameter and the alignment give the cosine of the phase of D₀ relative to D₂: cos p0 = (9/4)(bM/2 − aM) − 5/4. -/
theorem cos_p0_from_asymmetry_and_alignment (p0 p1 aM bM : ℝ) (eaM : aM = (-5) / 18 + cos p1 / 2 - 2 * cos p0 / 9)
    (ebM : bM = 5 / 9 + cos p1 + 4 * cos p0 / 9) :
    9 / 4 * (bM / 2 - aM) - 5 / 4 = cos p0 := by
  subst ebM eaM
  ring

/-- The shifts Δw₀ = ov/3, Δw₁ = ov/2 and Δw₂ = −5·ov/6 of the three weights add up to zero. -/
theorem weight_shifts_sum_to_zero (ov : ℝ) :
    ov / 3 + ov / 2 - 5 * ov / 6 = 0 := by
  ring

/-- The shifts Δw₀ = ov/3, Δw₁ = ov/2 and Δw₂ = −5·ov/6 satisfy 2Δw₀ − Δw₁ + Δw₂/5 = 0, so they leave β = 2w₀ − w₁ + w₂/5 unchanged. -/
theorem weight_shifts_leave_asymmetry_unchanged (ov : ℝ) :
    2 * ov / 3 - ov / 2 - 5 * ov / 6 / 5 = 0 := by
  ring

end AngularMomentumTransferInTheS
